import Mathlib

/-!
# Algebra of the half-box correction for a hard-sphere Jastrow Bose fluid

Hard-sphere bosons in a periodic cube of side LL have a Jastrow wave function. With sphere diameter aa and correlation range bb > aa, the pair factor at distance r is f(r) = 0 for r ≤ aa, (1 − aa/r)/(1 − aa/bb) for aa < r < bb, and 1 beyond. Let h = 1 − f, and let C(s) be the infinite-space overlap integral of two copies of h with centres a distance s apart. Taken as given are C(0) = 4π·aa²·bb/3 and, for bb + aa ≤ s ≤ 2·bb, C(s) = π·aa²·(2·bb − s)⁴/(12·s·(bb − aa)²). At lowest cluster order, the condensate depletion read at displacement LL/2 along a cell axis carries a factor 1 − q, where q = 2C(LL/2)/C(0) is the half-box correction. The expression for C(LL/2) applies when 2(bb + aa) ≤ LL ≤ 4·bb.
-/

open Real

namespace AlgebraOfTheHalfBoxCorrection

/-- With the pair factor f(r) = (1 − aa/r)/(1 − aa/bb), which applies between the hard core and the correlation range, r·(1 − f(r)) equals aa·(bb − r)/(bb − aa). -/
theorem radius_mul_one_sub_jastrow_factor (r aa bb : ℝ) (hr : 0 < r) (haa : 0 < aa) (hbb : 0 < bb) (hne : 1 - aa / bb ≠ 0)
    (hne1 : bb - aa ≠ 0) :
    r * (1 - (1 - aa / r) / (1 - aa / bb)) = aa * (bb - r) / (bb - aa) := by
  field_simp
  ring

/-- With the given expressions for the overlap integrals C(LL/2) and C(0), the half-box correction q = 2C(LL/2)/C(0) simplifies to (4·bb − LL)⁴/(64·LL·bb·(bb − aa)²). -/
theorem half_box_correction_closed_form (aa bb LL : ℝ) (haa : 0 < aa) (hbb : 0 < bb) (hLL : 0 < LL)
    (hne : 12 * (LL / 2) * (bb - aa) ^ 2 ≠ 0) (hne1 : 64 * LL * bb * (bb - aa) ^ 2 ≠ 0) :
    2 * (π * aa ^ 2 * (2 * bb - LL / 2) ^ 4 / (12 * (LL / 2) * (bb - aa) ^ 2)) / (4 * π * aa ^ 2 * bb / 3) = (4 * bb - LL) ^ 4 / (64 * LL * bb * (bb - aa) ^ 2) := by
  field_simp
  ring

end AlgebraOfTheHalfBoxCorrection
